import Mathlib

/-!
# Nuclear stopping of an ion in reduced form

An ion of mass m1 and energy E crosses a random target of free atoms at rest, with mass m2 and number density nn. Collisions are classical, elastic and binary, with potential (cc/r)·Φ(r/aa) at separation r, where aa is the screening length and cc = Z₁Z₂e² the Coulomb strength. The maximum transferred energy fraction is γ = 4·m1·m2/(m1+m2)². The units of energy, stopping cross-section and path length are E* = cc·(m1+m2)/(aa·m2), S* = 4π·aa·cc·m1/(m1+m2) and L = 1/(π·aa²·γ·nn). The reduced energy is ee = E/E*.

The deflection-angle integral contains the square root of 1 − Φ(ξ)/(ee·ξ) − β²/ξ², where ξ = r/aa and β is the impact parameter divided by aa. This radicand vanishes at x, the distance of closest approach divided by aa, so β² = x² − x·Φ(x)/ee. The substitution variable is u = x/ξ.
-/

open Real

namespace NuclearStoppingOfAnIonIn

/-- The area π·aa² times the maximum energy transfer fraction γ times the energy unit E* equals the unit of stopping cross-section, S* = 4π·aa·cc·m1/(m1+m2). -/
theorem stopping_cross_section_unit_from_energy_unit (m1 m2 aa cc : ℝ) (hm1 : 0 < m1) (hm2 : 0 < m2) (haa : 0 < aa) (hcc : 0 < cc) :
    π * aa ^ 2 * (4 * m1 * m2 / (m1 + m2) ^ 2) * (cc * (m1 + m2) / (aa * m2)) = 4 * π * aa * cc * m1 / (m1 + m2) := by
  field_simp

/-- The units of stopping cross-section, energy and path length satisfy nn·S*·L/E* = 1, so the stopping power nn·S* is one energy unit E* per length unit L. -/
theorem stopping_power_unit_equals_energy_unit_per_length_unit (m1 m2 aa cc nn : ℝ) (hm1 : 0 < m1) (hm2 : 0 < m2) (haa : 0 < aa) (hcc : 0 < cc)
    (hnn : 0 < nn) :
    nn * (4 * π * aa * cc * m1 / (m1 + m2)) * (aa * m2 / (cc * (m1 + m2))) / (π * aa ^ 2 * nn * 4 * m1 * m2 / (m1 + m2) ^ 2) = 1 := by
  field_simp

/-- For the single-exponential screening function Φ(ξ) = exp(−ξ) and u ≠ 1, the radicand of the deflection integral at ξ = x/u, with β² = x² − x·Φ(x)/ee, factors as (1 − u²)·G. Here G = 1 + u·(u·Φ(x) − Φ(x/u))/(ee·x·(1 − u²)). -/
theorem deflection_radicand_factors_for_exponential_screening (ee x u : ℝ) (hee : 0 < ee) (hx : 0 < x) (hu : 0 < u) (hne : ee * x * (1 - u ^ 2) ≠ 0) :
    1 - exp ((-x) / u) / (ee * x / u) - (x ^ 2 - x * exp (-x) / ee) / (x / u) ^ 2 = (1 - u ^ 2) * (1 + u * (u * exp (-x) - exp ((-x) / u)) / (ee * x * (1 - u ^ 2))) := by
  grind

end NuclearStoppingOfAnIonIn
